import Mathlib

/-!
# Force and energy identities for an undamped parallel-plate actuator after a voltage step

A rigid plate of area Aa on a linear spring of stiffness kk moves without damping toward a fixed electrode. Its displacement is x, the initial gap gg, the permittivity ee. Without fringing, the capacitance is ee·Aa/(gg − x). The plate rests at x = 0 until the voltage steps from zero to the constant Vv.

With u = x/gg, lam = ee·Aa·Vv²/(2·kk·gg³), and primes denoting derivatives with respect to time multiplied by the natural angular frequency, the motion obeys u″ = −u + lam/(1 − u)². The energy balance, in units of kk·gg², is u′²/2 + u²/2 = lam·u/(1 − u). Equilibria satisfy u(1 − u)² = lam. The ratio r is Vv divided by the dynamic pull-in voltage, at which lam = 1/8, so lam = r²/8. The theorems are algebra and calculus steps for this model.
-/

open Real

namespace ForceAndEnergyIdentitiesForAn

/-- At fixed voltage, the derivative of the field energy Vv²·ee·Aa/(2(gg − x)) with respect to the displacement x is ee·Aa·Vv²/(2(gg − x)²), the expression for the electrostatic force. -/
theorem field_energy_derivative_at_fixed_voltage (x ee Aa Vv gg : ℝ) (hx : 0 < x) (hee : 0 < ee) (hAa : 0 < Aa) (hVv : 0 < Vv)
    (hgg : 0 < gg) (hne : 2 * (gg - x) ≠ 0) (hne1 : 2 * (gg - x) ^ 2 ≠ 0) :
    deriv (fun x ↦ Vv ^ 2 * ee * Aa / (2 * (gg - x))) x = ee * Aa * Vv ^ 2 / (2 * (gg - x) ^ 2) := by
  have hder : HasDerivAt (fun x ↦ Vv ^ 2 * ee * Aa / (2 * (gg - x))) _ x :=
    (hasDerivAt_const _ (Vv ^ 2 * ee * Aa)).fun_div (((hasDerivAt_id' _).const_sub gg).const_mul 2) hne
  rw [hder.deriv]
  field_simp
  ring

/-- The sum of the spring force and the electrostatic force at x = gg·u, divided by kk·gg, equals −u + lam/(1 − u)², with lam written out as ee·Aa·Vv²/(2·kk·gg³). -/
theorem net_force_in_reduced_variables (kk ee Aa Vv gg u : ℝ) (hkk : 0 < kk) (hee : 0 < ee) (hAa : 0 < Aa) (hVv : 0 < Vv)
    (hgg : 0 < gg) (hu : 0 < u) (hne : 2 * (gg - gg * u) ^ 2 ≠ 0) (hne1 : (1 - u) ^ 2 ≠ 0) :
    ((-kk) * gg * u + ee * Aa * Vv ^ 2 / (2 * (gg - gg * u) ^ 2)) / (kk * gg) = (-u) + ee * Aa * Vv ^ 2 / (2 * kk * gg ^ 3) / (1 - u) ^ 2 := by
  field_simp

/-- The derivative of the reduced electrostatic work lam·u/(1 − u) with respect to u is the reduced electrostatic force lam/(1 − u)². -/
theorem reduced_work_derivative_eq_electrostatic_force (lam u : ℝ) (hlam : 0 < lam) (hu : 0 < u) (hne : 1 - u ≠ 0) (hne1 : (1 - u) ^ 2 ≠ 0) :
    deriv (fun u ↦ lam * u / (1 - u)) u = lam / (1 - u) ^ 2 := by
  have hder : HasDerivAt (fun u ↦ lam * u / (1 - u)) _ u :=
    ((hasDerivAt_id' _).const_mul lam).fun_div ((hasDerivAt_id' _).const_sub 1) hne
  rw [hder.deriv]
  ring

/-- The expression 2·lam·u/(1 − u) − u², which the energy balance gives for the squared reduced speed, factors into u/(1 − u) times 2·lam − u(1 − u). -/
theorem squared_speed_factorization (lam u : ℝ) (hlam : 0 < lam) (hu : 0 < u) (hne : 1 - u ≠ 0) :
    2 * lam * u / (1 - u) - u ^ 2 = u / (1 - u) * (2 * lam - u * (1 - u)) := by
  field_simp

/-- The factor r² − 4u(1 − u) in the squared reduced speed equals r² − 1 plus the square (1 − 2u)². -/
theorem speed_factor_completed_square (u r : ℝ) (hu : 0 < u) (hr : 0 < r) :
    r ^ 2 - 4 * u * (1 - u) = r ^ 2 - 1 + (1 - 2 * u) ^ 2 := by
  ring

/-- With lam = 4u(1 − u)/8, the condition for zero speed at a position u > 0, the reduced acceleration −u + lam/(1 − u)² equals u(2u − 1)/(2(1 − u)). -/
theorem reduced_acceleration_at_turning_point (u : ℝ) (hu : 0 < u) (hne : 8 * (1 - u) ^ 2 ≠ 0) (hne1 : 2 * (1 - u) ≠ 0) :
    (-u) + 4 * u * (1 - u) / (8 * (1 - u) ^ 2) = u * (2 * u - 1) / (2 * (1 - u)) := by
  grind

/-- The function u(1 − u)², the value of lam at which u is an equilibrium, has the derivative (1 − u)(1 − 3u) with respect to u. -/
theorem equilibrium_curve_derivative (u : ℝ) (hu : 0 < u) :
    deriv (fun u ↦ u * (1 - u) ^ 2) u = (1 - u) * (1 - 3 * u) := by
  have hder : HasDerivAt (fun u ↦ u * (1 - u) ^ 2) _ u :=
    (hasDerivAt_id' _).fun_mul (((hasDerivAt_id' _).const_sub 1).fun_pow 2)
  rw [hder.deriv]
  ring

end ForceAndEnergyIdentitiesForAn
